import Mathlib

/-!
# Photoneutralisation of donors and acceptors in silicon

Silicon contains phosphorus donors and boron acceptors. In dark equilibrium, with a non-degenerate conduction band and a twofold degenerate neutral donor level, s is the band's effective density of states; ec, ef and ed are the band edge, Fermi level and donor level, each divided by k_BT.

Under uniform band-gap light, a steady state without thermal emission is assumed. Ionised donors and ionised acceptors have the same density x; neutral acceptors and donors have densities a and d. The capture coefficients are kn (electrons at ionised donors), kp (holes at ionised acceptors), kn0 (electrons at neutral acceptors) and kp0 (holes at neutral donors). Neutral pairs recombine at the rate w·a·d. GG is the generation rate of free pairs per volume and nn the free-electron density. uu is the ratio of electron capture at neutral acceptors to that at ionised donors, vv that of hole capture at neutral donors to that at ionised acceptors.
-/

open Real

namespace PhotoneutralisationOfDonorsAndAcceptorsIn

/-- In equilibrium, the free-electron density times the ratio of ionised to neutral donors equals half the effective density of states times the Boltzmann factor of the donor binding energy. -/
theorem equilibrium_electron_density_times_donor_occupancy_ratio (s ec ef ed : ℝ) (hs : 0 < s) :
    s * exp (ef - ec) / (2 * exp (ef - ed)) = s / 2 * exp (-(ec - ed)) := by
  simp only [Real.exp_add, Real.exp_sub, Real.exp_neg]
  field_simp

/-- With the stated formulas for the electron density and the generation rate, the total rate of electron capture at ionised donors and neutral acceptors equals the generation rate. -/
theorem total_electron_capture_eq_generation_rate (kn kp kn0 kp0 w x a d GG uu vv nn : ℝ) (hkn : 0 < kn) (hkp : 0 < kp) (hkn0 : 0 < kn0)
    (hkp0 : 0 < kp0) (hw : 0 < w) (hx : 0 < x) (ha : 0 < a) (hd : 0 < d)
    (hne : x ^ 2 - kn0 * kp0 * a * d / (kn * kp) ≠ 0) (hne1 : (1 - uu * vv) * kn * x ≠ 0)
    (eGG : GG = w * a * d * (x + kn0 * a / kn) * (x + kp0 * d / kp) / (x ^ 2 - kn0 * kp0 * a * d / (kn * kp)))
    (euu : uu = kn0 * a / (kn * x)) (evv : vv = kp0 * d / (kp * x))
    (enn : nn = w * a * d * (1 + vv) / ((1 - uu * vv) * kn * x)) :
    nn * (kn * x + kn0 * a) = GG := by
  subst enn evv euu eGG
  field_simp

/-- When both coefficients for capture at neutral centres are zero, the formula for the generation rate reduces to the pair recombination rate. -/
theorem generation_rate_without_neutral_capture_eq_pair_recombination (kn kp w x a d : ℝ) (hkn : 0 < kn) (hkp : 0 < kp) (hw : 0 < w) (hx : 0 < x) (ha : 0 < a)
    (hd : 0 < d) (hne : x ^ 2 - 0 * 0 * a * d / (kn * kp) ≠ 0) :
    w * a * d * (x + 0 * a / kn) * (x + 0 * d / kp) / (x ^ 2 - 0 * 0 * a * d / (kn * kp)) = w * a * d := by
  field_simp
  ring

end PhotoneutralisationOfDonorsAndAcceptorsIn
